import Mathlib

/-!
# Film transfer and driving force in an SO₂ absorber

Dilute SO₂ is absorbed from a rising gas into a descending liquor of fixed pH, in a steady countercurrent packed column. Gas composition is the mole fraction of SO₂; liquor composition is the total dissolved sulfur(IV) concentration divided by a fixed reference concentration of the liquor. Gas in equilibrium with liquor of composition x has composition ms·x, and this holds at the interface.

At one depth, yy is the bulk gas composition, xv the bulk liquor composition and xi the liquor composition at the interface; ky and kx are the gas-film and liquid-film transfer coefficients. At the top of the column, yt and xt are the gas and liquor compositions. Gs is the molar flux of the gas per column cross-section, Ls the reference concentration times the liquor's volume flux per cross-section, and As = Ls/(ms·Gs) the absorption factor.
-/

open Real

namespace FilmTransferAndDrivingForceIn

/-- With the interface composition xi = (ky·yy + kx·xv)/(kx + ms·ky), the flux through the gas film equals the flux through the liquid film. -/
theorem gas_film_flux_eq_liquid_film_flux (yy ms ky kx xv xi : ℝ) (hyy : 0 < yy) (hms : 0 < ms) (hky : 0 < ky) (hkx : 0 < kx)
    (hxv : 0 < xv) (exi : xi = (ky * yy + kx * xv) / (kx + ms * ky)) :
    ky * (yy - ms * xi) = kx * (xi - xv) := by
  subst exi
  field_simp
  ring

/-- With the same interface composition, the flux through the gas film equals the overall driving force yy − ms·xv divided by the sum of the film resistances, 1/ky + ms/kx. -/
theorem flux_eq_overall_driving_force_div_total_resistance (yy ms ky kx xv xi : ℝ) (hyy : 0 < yy) (hms : 0 < ms) (hky : 0 < ky) (hkx : 0 < kx)
    (hxv : 0 < xv) (exi : xi = (ky * yy + kx * xv) / (kx + ms * ky)) :
    ky * (yy - ms * xi) = (yy - ms * xv) / (1 / ky + ms / kx) := by
  subst exi
  field_simp
  ring

/-- With the liquor composition given by the operating line xt + (Gs/Ls)·(yy − yt), the overall driving force equals (1 − 1/As) times yy − ms·xt, plus the driving force at the top divided by As. -/
theorem driving_force_on_operating_line (yy yt xt ms Gs Ls As : ℝ) (hyy : 0 < yy) (hyt : 0 < yt) (hxt : 0 < xt) (hms : 0 < ms)
    (hGs : 0 < Gs) (hLs : 0 < Ls) (eAs : As = Ls / (ms * Gs)) :
    yy - ms * (xt + Gs / Ls * (yy - yt)) = (1 - 1 / As) * (yy - ms * xt) + (yt - ms * xt) / As := by
  subst eAs
  field_simp
  ring

end FilmTransferAndDrivingForceIn
